import Mathlib

/-!
# Strut stress and fracture energy of an open-cell solid

An open-cell solid consists of struts of length l with a square cross-section of side t. Each cell has volume l³ and contains n struts; with their overlap at the nodes disregarded, the relative density is D = n(t/l)². A force f bends a strut lying across the load as a slender, linearly elastic beam whose end nodes shift but do not rotate. The strut breaks when its largest bending stress reaches s. Y is Young's modulus of the solid in the struts.

On large scales the network is taken as an isotropic elastic solid with Poisson's ratio zero. A mode-I crack advances when the first unbroken strut, carrying the crack-tip stress over an area l × l, reaches its breaking force. In this model the fracture energy is πs²lD/(18nY). The number q is a positive scale factor.
-/

open Real

namespace StrutStressAndFractureEnergyOf

/-- For the bending moment fl/2 at the strut end, the distance t/2 from the mid-plane to the surface and the second moment of area t⁴/12, the surface stress is 3fl/t³. -/
theorem surface_stress_at_strut_end (f l t : ℝ) (hf : 0 < f) (hl : 0 < l) (ht : 0 < t) :
    f * l / 2 * (t / 2) / (t ^ 4 / 12) = 3 * f * l / t ^ 3 := by
  field_simp
  ring

/-- The fracture energy πs²lD/(18nY) stays the same when the strut length l is multiplied by q and the strut strength s is divided by √q, with D, n and Y fixed. -/
theorem fracture_energy_unchanged_by_rescaling_length_and_strength (l Y s D n q : ℝ) (hl : 0 < l) (hY : 0 < Y) (hs : 0 < s) (hD : 0 < D) (hn : 0 < n)
    (hq : 0 < q) :
    π * (s / √q) ^ 2 * (q * l) * D / (18 * n * Y) = π * s ^ 2 * l * D / (18 * n * Y) := by
  grind

end StrutStressAndFractureEnergyOf
